import Mathlib

/-!
# Bow and clamped stress of a wafer heated from below

A wafer of thickness h is hotter by ΔT on its lower face than on its upper one, with a linear temperature profile between them. Strains are small and count from the flat, stress-free wafer at the mean temperature. The coordinates x and y lie in the mid-plane, and z points upward from it. With the linear expansion coefficient α, k0 = αΔT/h, so the thermal strain is −k0·z. Ey is Young's modulus and nu Poisson's ratio, both for pulling along x, y or z. p1 and q1 are the elastic normal strains (total minus thermal) along x and y. The free wafer has a displacement field that follows the thermal strain. A second field, at unchanged temperature, is added to press the wafer flat. The energy density is taken for zero normal stress along z and no shear.
-/

open Real

namespace BowAndClampedStressOfA

/-- The x-displacement −k0·x·z of the free wafer gives a normal strain along x of −k0·z, equal to the thermal strain. -/
theorem free_wafer_strain_along_x (x k0 z : ℝ) (hx : 0 < x) (hk0 : 0 < k0) :
    deriv (fun x ↦ (-k0) * x * z) x = (-k0) * z := by
  have hder : HasDerivAt (fun x ↦ (-k0) * x * z) _ x :=
    ((hasDerivAt_id' _).const_mul (-k0)).mul_const z
  rw [hder.deriv]
  ring

/-- The upward displacement k0·(x² + y² − z²)/2 of the free wafer gives a normal strain along z of −k0·z, equal to the thermal strain. -/
theorem free_wafer_strain_along_z (x y k0 z : ℝ) (hx : 0 < x) (hy : 0 < y) (hk0 : 0 < k0) :
    deriv (fun z ↦ k0 * (x ^ 2 + y ^ 2 - z ^ 2) / 2) z = (-k0) * z := by
  have hder : HasDerivAt (fun z ↦ k0 * (x ^ 2 + y ^ 2 - z ^ 2) / 2) _ z :=
    ((((hasDerivAt_id' _).fun_pow 2).const_sub (x ^ 2 + y ^ 2)).const_mul k0).div_const 2
  rw [hder.deriv]
  ring

/-- The displacement field of the free wafer has no shear strain in the xz-plane. -/
theorem free_wafer_shear_xz_eq_zero (x y k0 z : ℝ) (hx : 0 < x) (hy : 0 < y) (hk0 : 0 < k0) :
    deriv (fun z ↦ (-k0) * x * z) z + deriv (fun x ↦ k0 * (x ^ 2 + y ^ 2 - z ^ 2) / 2) x = 0 := by
  have hder1 : HasDerivAt (fun z ↦ (-k0) * x * z) _ z :=
    (hasDerivAt_id' _).const_mul ((-k0) * x)
  have hder2 : HasDerivAt (fun x ↦ k0 * (x ^ 2 + y ^ 2 - z ^ 2) / 2) _ x :=
    (((((hasDerivAt_id' _).fun_pow 2).add_const (y ^ 2)).sub_const (z ^ 2)).const_mul k0).div_const 2
  rw [hder1.deriv, hder2.deriv]
  ring

/-- The displacement field of the free wafer has no shear strain in the yz-plane. -/
theorem free_wafer_shear_yz_eq_zero (x y k0 z : ℝ) (hx : 0 < x) (hy : 0 < y) (hk0 : 0 < k0) :
    deriv (fun z ↦ (-k0) * y * z) z + deriv (fun y ↦ k0 * (x ^ 2 + y ^ 2 - z ^ 2) / 2) y = 0 := by
  have hder1 : HasDerivAt (fun z ↦ (-k0) * y * z) _ z :=
    (hasDerivAt_id' _).const_mul ((-k0) * y)
  have hder2 : HasDerivAt (fun y ↦ k0 * (x ^ 2 + y ^ 2 - z ^ 2) / 2) _ y :=
    (((((hasDerivAt_id' _).fun_pow 2).const_add (x ^ 2)).sub_const (z ^ 2)).const_mul k0).div_const 2
  rw [hder1.deriv, hder2.deriv]
  ring

/-- The displacement field added to flatten the wafer has no shear strain in the xz-plane. -/
theorem flattening_field_shear_xz_eq_zero (x y k0 z nu : ℝ) (hx : 0 < x) (hy : 0 < y) (hk0 : 0 < k0) (hnu : 0 < nu)
    (hne : 1 - nu ≠ 0) :
    deriv (fun z ↦ k0 * x * z) z + deriv (fun x ↦ (-k0) * (x ^ 2 + y ^ 2) / 2 - nu * k0 * z ^ 2 / (1 - nu)) x = 0 := by
  have hder1 : HasDerivAt (fun z ↦ k0 * x * z) _ z :=
    (hasDerivAt_id' _).const_mul (k0 * x)
  have hder2 : HasDerivAt (fun x ↦ (-k0) * (x ^ 2 + y ^ 2) / 2 - nu * k0 * z ^ 2 / (1 - nu)) _ x :=
    (((((hasDerivAt_id' _).fun_pow 2).add_const (y ^ 2)).const_mul (-k0)).div_const 2).sub_const (nu * k0 * z ^ 2 / (1 - nu))
  rw [hder1.deriv, hder2.deriv]
  ring

/-- On the mid-plane, z = 0, the upward displacements of the free wafer and of the flattening field add up to zero. -/
theorem midplane_deflections_cancel (x y k0 nu : ℝ) (hx : 0 < x) (hy : 0 < y) (hk0 : 0 < k0) (hnu : 0 < nu)
    (hne : 1 - nu ≠ 0) :
    k0 * (x ^ 2 + y ^ 2 - 0 ^ 2) / 2 + ((-k0) * (x ^ 2 + y ^ 2) / 2 - nu * k0 * 0 ^ 2 / (1 - nu)) = 0 := by
  ring

/-- The quadratic form of the in-plane elastic strains in the energy density splits into a term in the square of their sum, with factor (1 + nu)/2, and one in the square of their difference, with factor (1 − nu)/2. -/
theorem elastic_energy_form_as_sum_and_difference (p1 q1 nu : ℝ) (hnu : 0 < nu) :
    p1 ^ 2 + q1 ^ 2 + 2 * nu * p1 * q1 = (1 + nu) * (p1 + q1) ^ 2 / 2 + (1 - nu) * (p1 - q1) ^ 2 / 2 := by
  ring

/-- The derivative of the elastic energy density with respect to the elastic strain along x, taken where both in-plane elastic strains are k0·z as in the wafer kept flat, is Ey·k0·z/(1 − nu). This derivative is the stress along x. -/
theorem flat_wafer_stress_from_energy_density (k0 Ey z nu : ℝ) (hk0 : 0 < k0) (hEy : 0 < Ey) (hnu : 0 < nu)
    (hne : 2 * (1 - nu ^ 2) ≠ 0) (hne1 : 1 - nu ≠ 0) :
    deriv (fun p1 ↦ Ey * (p1 ^ 2 + (k0 * z) ^ 2 + 2 * nu * p1 * (k0 * z)) / (2 * (1 - nu ^ 2))) (k0 * z) = Ey * k0 * z / (1 - nu) := by
  have hder : HasDerivAt (fun p1 ↦ Ey * (p1 ^ 2 + (k0 * z) ^ 2 + 2 * nu * p1 * (k0 * z)) / (2 * (1 - nu ^ 2))) _ (k0 * z) :=
    (((((hasDerivAt_id' _).fun_pow 2).add_const ((k0 * z) ^ 2)).fun_add (((hasDerivAt_id' _).const_mul (2 * nu)).mul_const (k0 * z))).const_mul Ey).div_const (2 * (1 - nu ^ 2))
  rw [hder.deriv]
  grind

end BowAndClampedStressOfA
